import Mathlib

/-!
# First Born scattering by hydrogen: 2s and 2p excitation and the elastic amplitude

An electron (charge ζ = −1) or positron (ζ = +1) scatters from ground-state hydrogen in the first Born approximation. Motion is nonrelativistic, the proton is fixed, and exchange, positronium formation and external fields are omitted. Units are Hartree atomic units.

The variable q > 0 is the magnitude of the momentum transfer, which defines the z axis. The form factor of final state n is Fₙ = ⟨n|exp(iqz)|1s⟩. The amplitude is fₙ = (2ζ/q²)Fₙ for excitation and (2ζ/q²)(F₁ₛ − 1) for elastic scattering. The differential cross section is (k_f/k_i)|fₙ|², with k_i and k_f the projectile's initial and final wave numbers.

The form factors, taken as given, are F₁ₛ = 16/(q² + 4)², F₂ₛ = 4√2 q²/(q² + 9/4)³ and, for 2p₀, 6√2 iq/(q² + 9/4)³. Those of the other 2p states vanish. The theorems are algebraic steps with these expressions.
-/

open Real

namespace FirstBornScatteringByHydrogenS

/-- The numerator of the 2s form factor, √2 [3(q² + 9/4) + q² − 27/4], simplifies to 4√2 q². -/
theorem form_factor_2s_numerator (q : ℝ) (hq : 0 < q) :
    √2 * (3 * (q ^ 2 + 9 / 4) + q ^ 2 - 27 / 4) = 4 * √2 * q ^ 2 := by
  ring

/-- The squared 2s excitation amplitude, the square of 2/q² times the 2s form factor, equals 128/(q² + 9/4)⁶. -/
theorem squared_amplitude_2s (q : ℝ) (hq : 0 < q) :
    (2 / q ^ 2 * 4 * √2 * q ^ 2 / (q ^ 2 + 9 / 4) ^ 3) ^ 2 = 128 / (q ^ 2 + 9 / 4) ^ 6 := by
  field_simp
  rw [Real.sq_sqrt (by positivity)]
  ring

/-- The squared modulus of the 2p excitation amplitude, the square of 2/q² times the modulus of the 2p₀ form factor, equals 288/[q² (q² + 9/4)⁶]. -/
theorem squared_amplitude_2p (q : ℝ) (hq : 0 < q) :
    (2 / q ^ 2 * 6 * √2 * q / (q ^ 2 + 9 / 4) ^ 3) ^ 2 = 288 / (q ^ 2 * (q ^ 2 + 9 / 4) ^ 6) := by
  field_simp
  rw [Real.sq_sqrt (by positivity)]
  ring

/-- At the same momentum transfer q, the ratio of the squared moduli of the 2s and 2p excitation amplitudes is 4q²/9. -/
theorem ratio_of_squared_amplitudes_2s_to_2p (q : ℝ) (hq : 0 < q) :
    128 / (q ^ 2 + 9 / 4) ^ 6 / (288 / (q ^ 2 * (q ^ 2 + 9 / 4) ^ 6)) = 4 * q ^ 2 / 9 := by
  field_simp
  ring

/-- For an incident electron, the elastic Born amplitude (−2/q²)(F₁ₛ − 1) with F₁ₛ = 16/(q² + 4)² equals 2(q² + 8)/(q² + 4)². -/
theorem elastic_amplitude_for_electron (q : ℝ) (hq : 0 < q) :
    (-2) / q ^ 2 * (16 / (q ^ 2 + 4) ^ 2 - 1) = 2 * (q ^ 2 + 8) / (q ^ 2 + 4) ^ 2 := by
  field_simp
  ring

end FirstBornScatteringByHydrogenS
